import Mathlib

/-!
# Valley repopulation and in-plane electron mobility in tensile Si:C at low density

In Si₁₋ₓCₓ on Si(001), tensile strain proportional to the carbon fraction x puts two of six parabolic conduction valleys ΔE below the other four. Assume equilibrium populations, linear response, fixed masses and one relaxation time τ for all electrons.

At fixed τ, strain multiplies the in-plane mobility by 1 + aa·Φ. Here aa = (1−r)/(2+r), with r the transverse-to-longitudinal mass ratio. The transfer function is Φ = (1−w)/(1+2w), with w the population of one upper valley divided by that of one lower valley. At low density w = exp(−s), where s = ΔE/(k_B·T); Phs denotes this low-density transfer function.

Carbon scattering is modelled by 1/τ = (1+b·x)/τ₀ = (1+lam·s)/τ₀, with τ₀ the carbon-free relaxation time and lam the constant b > 0 times the carbon fraction at which s = 1.
-/

open Real

namespace ValleyRepopulationAndInPlaneElectron

/-- With the Boltzmann population ratio w = exp(−s), the transfer function (1 − w)/(1 + 2w) equals Phs = (exp(s) − 1)/(exp(s) + 2). -/
theorem transfer_function_at_boltzmann_ratio (s Phs : ℝ) (ePhs : Phs = (exp s - 1) / (exp s + 2)) :
    (1 - exp (-s)) / (1 + 2 * exp (-s)) = Phs := by
  subst ePhs
  simp only [Real.exp_add, Real.exp_sub, Real.exp_neg]
  field_simp

/-- The low-density transfer function falls short of 1, its value at complete transfer to the two lower valleys, by 3/(exp(s) + 2). -/
theorem transfer_function_deficit_from_one (s Phs : ℝ) (ePhs : Phs = (exp s - 1) / (exp s + 2)) :
    Phs = 1 - 3 / (exp s + 2) := by
  subst ePhs
  field_simp
  ring

/-- The derivative of the low-density transfer function with respect to the reduced valley splitting s is 3·exp(s)/(exp(s) + 2)². -/
theorem transfer_function_slope (s : ℝ) :
    deriv (fun s ↦ (exp s - 1) / (exp s + 2)) s = 3 * exp s / (exp s + 2) ^ 2 := by
  have hder : HasDerivAt (fun s ↦ (exp s - 1) / (exp s + 2)) _ s :=
    ((hasDerivAt_id' _).exp.sub_const 1).fun_div ((hasDerivAt_id' _).exp.add_const 2) (by positivity)
  rw [hder.deriv]
  ring

/-- With carbon scattering, the low-density in-plane mobility relative to unstrained, carbon-free silicon is taken as (1 + aa·Φ)/(1 + lam·s), with Φ = (exp(s) − 1)/(exp(s) + 2). For positive aa and lam, its derivative with respect to s at s = 0 is aa/3 − lam. -/
theorem initial_mobility_slope_with_carbon_scattering (lam aa : ℝ) (hlam : 0 < lam) (haa : 0 < aa) (hne : 1 + lam * 0 ≠ 0) :
    deriv (fun s ↦ (1 + aa * ((exp s - 1) / (exp s + 2))) / (1 + lam * s)) 0 = aa / 3 - lam := by
  have hder : HasDerivAt (fun s ↦ (1 + aa * ((exp s - 1) / (exp s + 2))) / (1 + lam * s)) _ 0 :=
    (((((hasDerivAt_id' _).exp.sub_const 1).fun_div ((hasDerivAt_id' _).exp.add_const 2) (by positivity)).const_mul aa).const_add 1).fun_div (((hasDerivAt_id' _).const_mul lam).const_add 1) (by positivity)
  rw [hder.deriv]
  simp
  ring

end ValleyRepopulationAndInPlaneElectron
